import Mathlib

/-!
# Mobile fraction of a dopant that diffuses by the interstitial mechanism

A dilute dopant in a crystal at constant temperature is immobile on substitutional sites. An atom becomes mobile by reacting with a self-interstitial, at rate gg·ss per atom, and returns to a substitutional site at constant rate rr. Here gg is the mobilization rate in equilibrium, and ss is the supersaturation (self-interstitial concentration divided by its equilibrium value), taken as uniform and constant in time. The mobile fraction f of the dopant then obeys df/dy = gg·ss·(1 − f) − rr·f, where y is the annealing time.

The symbol feq denotes the equilibrium mobile fraction (ss = 1), f0 the initial mobile fraction, finf the stationary fraction at supersaturation ss, and fsol the fraction at time y. The mobile species has diffusion coefficient dd, so dd·feq is the dopant's equilibrium diffusivity and dd/rr is the squared migration length. The quantities gg, rr, dd, ss, y and f0 are positive.
-/

open Real

namespace MobileFractionOfADopantThat

/-- At the equilibrium mobile fraction feq = gg/(gg + rr), the mobilization term gg·(1 − feq) equals the return term rr·feq. -/
theorem mobilization_balances_return_in_equilibrium (gg rr feq : ℝ) (hgg : 0 < gg) (hrr : 0 < rr) (efeq : feq = gg / (gg + rr)) :
    gg * (1 - feq) = rr * feq := by
  subst efeq
  field_simp
  ring

/-- With feq = gg/(gg + rr), the equilibrium diffusivity dd·feq equals the product of the squared migration length dd/rr, the equilibrium mobilization rate gg and the substitutional fraction 1 − feq. -/
theorem equilibrium_diffusivity_in_terms_of_migration_length (gg rr dd feq : ℝ) (hgg : 0 < gg) (hrr : 0 < rr) (hdd : 0 < dd)
    (efeq : feq = gg / (gg + rr)) :
    dd * feq = dd / rr * gg * (1 - feq) := by
  subst efeq
  field_simp
  ring

/-- At constant supersaturation ss, the mobile fraction fsol = finf + (f0 − finf)·exp(−(gg·ss + rr)·y), with finf = gg·ss/(gg·ss + rr), has a derivative with respect to the time y equal to gg·ss·(1 − fsol) − rr·fsol. -/
theorem exponential_relaxation_satisfies_mobile_fraction_rate_equation (gg rr ss y f0 finf fsol : ℝ) (hgg : 0 < gg) (hrr : 0 < rr) (hss : 0 < ss) (hy : 0 < y)
    (hf0 : 0 < f0) (efinf : finf = gg * ss / (gg * ss + rr))
    (efsol : fsol = finf + (f0 - finf) * exp ((-(gg * ss + rr)) * y)) :
    deriv (fun y ↦ gg * ss / (gg * ss + rr) + (f0 - gg * ss / (gg * ss + rr)) * exp ((-(gg * ss + rr)) * y)) y = gg * ss * (1 - fsol) - rr * fsol := by
  subst efsol efinf
  have hder : HasDerivAt (fun y ↦ gg * ss / (gg * ss + rr) + (f0 - gg * ss / (gg * ss + rr)) * exp ((-(gg * ss + rr)) * y)) _ y :=
    (((hasDerivAt_id' _).const_mul (-(gg * ss + rr))).exp.const_mul (f0 - gg * ss / (gg * ss + rr))).const_add (gg * ss / (gg * ss + rr))
  rw [hder.deriv]
  field_simp
  ring

end MobileFractionOfADopantThat
